import Mathlib

/-!
# Current and heat in a drift layer during depletion

A uniformly doped semiconductor layer of thickness L is depleted at constant current density j, starting from a blocking contact at x = 0. A sharp edge separates the depleted part from the neutral part behind it. The donors are fixed and fully ionised, with charge density g (elementary charge times donor density). The electrons have constant mobility m, diffusion is neglected, and ep is the permittivity. The field and j are counted positive towards the blocking contact, and x is the distance from that contact. With the steady field j/(g·m) in the neutral part, the edge is at j·t/g and full depletion releases the heat j·L²/(2·m) per unit area. The symbol t is the time since the start of the stroke, but in the heat formula with L it is the duration of the full stroke.
-/

open Real

namespace CurrentAndHeatInADrift

/-- In the depleted part, with field j/(g·m) + g·(j·t/g − x)/ep, the displacement current density equals the applied current density j. -/
theorem displacement_current_depleted_part_eq_current_density (x t g j m ep : ℝ) (hx : 0 < x) (ht : 0 < t) (hg : 0 < g) (hj : 0 < j) (hm : 0 < m)
    (hep : 0 < ep) :
    ep * deriv (fun t ↦ j / (g * m) + g * (j * t / g - x) / ep) t = j := by
  have hder : HasDerivAt (fun t ↦ j / (g * m) + g * (j * t / g - x) / ep) _ t :=
    ((((((hasDerivAt_id' _).const_mul j).div_const g).sub_const x).const_mul g).div_const ep).const_add (j / (g * m))
  rw [hder.deriv]
  field_simp

/-- In the neutral part, with the field rising from zero as j/(g·m)·(1 − exp(−t·g·m/ep)), the displacement and conduction current densities add up to j. -/
theorem total_current_neutral_part_from_zero_field (t g j m ep : ℝ) (ht : 0 < t) (hg : 0 < g) (hj : 0 < j) (hm : 0 < m) (hep : 0 < ep) :
    ep * deriv (fun t ↦ j / (g * m) * (1 - exp ((-t) * g * m / ep))) t + g * m * j / (g * m) * (1 - exp ((-t) * g * m / ep)) = j := by
  have hder : HasDerivAt (fun t ↦ j / (g * m) * (1 - exp ((-t) * g * m / ep))) _ t :=
    (((((hasDerivAt_id' _).fun_neg.mul_const g).mul_const m).div_const ep).exp.const_sub 1).const_mul (j / (g * m))
  rw [hder.deriv]
  field_simp
  ring

/-- With the current density g·L/t that depletes the whole layer in the time t, the heat per unit area j·L²/(2·m) becomes g·L³/(2·m·t). -/
theorem stroke_heat_in_terms_of_duration (t L g m : ℝ) (ht : 0 < t) (hL : 0 < L) (hg : 0 < g) (hm : 0 < m) :
    g * L / t * L ^ 2 / (2 * m) = g * L ^ 3 / (2 * m * t) := by
  ring

end CurrentAndHeatInADrift
